import Mathlib

/-!
# Smooth joining of the two parabolas in a model tunnel-diode characteristic

A current source drives a capacitance in parallel with a model tunnel diode, forming a trigger with hysteresis. The diode current as a function of the voltage v is modelled by two parabolas. Ip is the peak current and Vp the peak voltage. Iv is the valley current, reached at the voltage Vp + 2g, so g is half the voltage separation between peak and valley, and Vp + g is the midpoint. Below the midpoint the current is Ip − q(v − Vp)², and above it Iv + q(v − Vp − 2g)². Thus q is the magnitude of the quadratic coefficient of both parabolas. The parameters q, g, Vp, Ip and Iv are taken to be positive. The theorems give the values and slopes of the two parabolas at the midpoint.
-/

open Real

namespace SmoothJoiningOfTheTwoParabolas

/-- With the valley current equal to Ip − 2qg², the peak parabola and the valley parabola give the same current, Ip − qg², at the midpoint voltage Vp + g. -/
theorem parabolas_agree_at_midpoint (q Ip Vp g : ℝ) (hq : 0 < q) (hIp : 0 < Ip) (hVp : 0 < Vp) (hg : 0 < g) :
    Ip - q * g ^ 2 = Ip - 2 * q * g ^ 2 + q * (Vp + g - (Vp + 2 * g)) ^ 2 := by
  ring

/-- At the midpoint voltage Vp + g, the derivative of the peak parabola's current with respect to voltage is −2qg. -/
theorem peak_parabola_slope_at_midpoint (q Ip Vp g : ℝ) (hq : 0 < q) (hIp : 0 < Ip) (hVp : 0 < Vp) (hg : 0 < g) :
    deriv (fun v ↦ Ip - q * (v - Vp) ^ 2) (Vp + g) = (-2) * q * g := by
  have hder : HasDerivAt (fun v ↦ Ip - q * (v - Vp) ^ 2) _ (Vp + g) :=
    ((((hasDerivAt_id' _).sub_const Vp).fun_pow 2).const_mul q).const_sub Ip
  rw [hder.deriv]
  ring

/-- At the midpoint voltage Vp + g, the derivative of the valley parabola's current with respect to voltage is −2qg. -/
theorem valley_parabola_slope_at_midpoint (q Iv Vp g : ℝ) (hq : 0 < q) (hIv : 0 < Iv) (hVp : 0 < Vp) (hg : 0 < g) :
    deriv (fun v ↦ Iv + q * (v - Vp - 2 * g) ^ 2) (Vp + g) = (-2) * q * g := by
  have hder : HasDerivAt (fun v ↦ Iv + q * (v - Vp - 2 * g) ^ 2) _ (Vp + g) :=
    (((((hasDerivAt_id' _).sub_const Vp).sub_const (2 * g)).fun_pow 2).const_mul q).const_add Iv
  rw [hder.deriv]
  ring

end SmoothJoiningOfTheTwoParabolas
